import Mathlib

/-!
# Tunnelling paths in a quartic double well: potential and action identities

A hydrogen atom tunnels in a plane through the model potential V₀·U, with U = (x² + y² − 1)² + sig²·y². Here x and y are coordinates in units of a length a, the minima lie at (±1, 0), and the parameter sig lies between 0 and 1 in the model. Ux is ∂U/∂x at fixed y.

At zero energy, the reduced action of a path joining the minima is J = ∫√U ds, with s the arc length in the (x, y) plane. Taken as given are J = 4/3 for the straight line and J = 2·sig·(1 − sig²/3) for the half ellipse with foci (±sig, 0).

With r₊ and r₋ the distances from (−sig, 0) and (sig, 0), the elliptic coordinates are uu = (r₊ + r₋)/2 and vv = (r₊ − r₋)/2. They give x = uu·vv/sig and x² + y² = uu² + vv² − sig².
-/

open Real

namespace TunnellingPathsInAQuarticDouble

/-- Multiplied out, the potential U is the quartic double well (x² − 1)², plus the coupling 2x²y², plus the terms y⁴ − (2 − sig²)y² in y alone. -/
theorem potential_eq_double_well_plus_coupling (x y sig U : ℝ) (hsig : 0 < sig) (eU : U = (x ^ 2 + y ^ 2 - 1) ^ 2 + sig ^ 2 * y ^ 2) :
    U = (x ^ 2 - 1) ^ 2 + 2 * x ^ 2 * y ^ 2 + y ^ 4 - (2 - sig ^ 2) * y ^ 2 := by
  subst eU
  ring

/-- The derivative of the potential U with respect to x at fixed y is 4x(x² + y² − 1). -/
theorem potential_partial_derivative_x (x y sig Ux : ℝ) (hsig : 0 < sig)
    (eUx : Ux = deriv (fun x ↦ (x ^ 2 + y ^ 2 - 1) ^ 2 + sig ^ 2 * y ^ 2) x) :
    Ux = 4 * x * (x ^ 2 + y ^ 2 - 1) := by
  subst eUx
  have hder : HasDerivAt (fun x ↦ (x ^ 2 + y ^ 2 - 1) ^ 2 + sig ^ 2 * y ^ 2) _ x :=
    (((((hasDerivAt_id' _).fun_pow 2).add_const (y ^ 2)).sub_const 1).fun_pow 2).add_const (sig ^ 2 * y ^ 2)
  rw [hder.deriv]
  ring

/-- The reduced action 4/3 of the straight line minus the reduced action 2·sig·(1 − sig²/3) of the half ellipse equals (2/3)(1 − sig)²(2 + sig). -/
theorem straight_minus_ellipse_action_factorization (sig : ℝ) (hsig : 0 < sig) :
    4 / 3 - 2 * sig * (1 - sig ^ 2 / 3) = 2 / 3 * (1 - sig) ^ 2 * (2 + sig) := by
  ring

/-- For positive sig, uu and vv with uu² ≠ vv², the potential written in elliptic coordinates equals the sum of (1 − uu²)²(uu² − sig²) and (1 − vv²)²(sig² − vv²), all divided by uu² − vv². -/
theorem potential_in_elliptic_coordinates (sig vv uu : ℝ) (hsig : 0 < sig) (hvv : 0 < vv) (huu : 0 < uu)
    (hne : uu ^ 2 - vv ^ 2 ≠ 0) :
    (uu ^ 2 + vv ^ 2 - sig ^ 2 - 1) ^ 2 + sig ^ 2 * (uu ^ 2 + vv ^ 2 - sig ^ 2 - uu ^ 2 * vv ^ 2 / sig ^ 2) = ((1 - uu ^ 2) ^ 2 * (uu ^ 2 - sig ^ 2) + (1 - vv ^ 2) ^ 2 * (sig ^ 2 - vv ^ 2)) / (uu ^ 2 - vv ^ 2) := by
  field_simp
  ring

end TunnellingPathsInAQuarticDouble
